import Mathlib

/-!
# Wavevector decomposition of the exchange energy of jellium

The exchange-correlation energy per electron is half the integral, with measure d³k/(2π)³, of the Coulomb transform 4πe²/k² times (S − 1). Here k is the wavevector magnitude, S the coupling-averaged structure factor, and e² the squared charge over 4πε₀.

For exchange in unpolarised jellium with Fermi wavevector k_F, x = k/k_F, and Sx is the exchange structure factor: the fraction of the Fermi sphere landing outside itself when displaced by k. Cutting the integral at k = K defines y = K/k_F and Wy, the share of the exchange energy from k < K.

The expressions Sx = 3x/4 − x³/16 and Wy = 4y/3 − y²/2 + y⁴/48 are taken as premises. They describe the gas for x ≤ 2 and y ≤ 2; the theorems are algebraic identities for positive k, x and y.
-/

open Real

namespace WavevectorDecompositionOfTheExchangeEnergy

/-- For k > 0, the spherical-shell weight 4πk²/(2π)³ times the Coulomb factor 4π/k², divided by 2, equals 1/π, independent of k. -/
theorem shell_measure_times_half_coulomb_transform_eq_inv_pi (k : ℝ) (hk : 0 < k) :
    4 * π * k ^ 2 / (2 * π) ^ 3 * (4 * π / k ^ 2) / 2 = 1 / π := by
  field_simp
  ring

/-- If the exchange structure factor is Sx = 3x/4 − x³/16, then the overlap fraction 1 − Sx of the two Fermi spheres equals (2 − x)²(4 + x)/16. -/
theorem one_sub_exchange_structure_factor_factorization (x Sx : ℝ) (hx : 0 < x) (eSx : Sx = 3 * x / 4 - x ^ 3 / 16) :
    1 - Sx = (2 - x) ^ 2 * (4 + x) / 16 := by
  subst eSx
  ring

/-- The share of exchange energy below the cut, Wy = 4y/3 − y²/2 + y⁴/48, factors as (4y/3)(1 − 3y/8 + y³/64). -/
theorem exchange_share_below_cut_factorization (y Wy : ℝ) (hy : 0 < y) (eWy : Wy = 4 * y / 3 - y ^ 2 / 2 + y ^ 4 / 48) :
    Wy = 4 * y / 3 * (1 - 3 * y / 8 + y ^ 3 / 64) := by
  subst eWy
  ring

/-- If Wy = 4y/3 − y²/2 + y⁴/48, then the share of exchange energy above the cut, 1 − Wy, equals (δ³/6)(1 − δ/8), where δ = 2 − y. -/
theorem exchange_share_above_cut_factorization (y Wy : ℝ) (hy : 0 < y) (eWy : Wy = 4 * y / 3 - y ^ 2 / 2 + y ^ 4 / 48) :
    1 - Wy = (2 - y) ^ 3 / 6 * (1 - (2 - y) / 8) := by
  subst eWy
  ring

end WavevectorDecompositionOfTheExchangeEnergy
